import Mathlib

/-!
# Mean-field energy loss in a two-body Coulomb atom

An electron (mass m) and a nucleus (mass M, charge Z) interact by Coulomb attraction, nonrelativistically, in atomic units. The mean field uses a product wavefunction. Write x = √(m/M), μ = m/(1+x²) for the reduced mass, and m* = m/(1+x)².

The following energies are taken as given. Gaussian orbitals exp(−a·rₑ²) and exp(−b·rₙ²), with y = a/b and relative exponent γ = ab/(a+b), have energy 3a/(2m) + 3b/(2M) − 2Z√(2γ/π). Its minimum is E_G = −4Z²m*/(3π), at a = 8Z²m²/(9π(1+x)³), b = a/x. The best Gaussian in the relative coordinate, with the centre of mass at rest, has E_C = −4Z²μ/(3π). A clamped-nucleus 1s electron orbital times the nuclear Gaussian has energy at most −Z²m/2 + 3b/(2M) + Z⁴m³/(2b).

In the theorem on weighted momenta only, a and b instead denote the mean squared momenta ⟨pₑ²⟩ and ⟨pₙ²⟩.
-/

open Real

namespace MeanFieldEnergyLossInA

/-- The fraction of binding energy lost to the product form among Gaussians, 1 − E_G/E_C = 1 − (1+x²)/(1+x)², equals 2x/(1+x)². -/
theorem fractional_loss_among_gaussians (x : ℝ) (hx : 0 < x) :
    1 - (1 + x ^ 2) / (1 + x) ^ 2 = 2 * x / (1 + x) ^ 2 := by
  field_simp
  ring

/-- At fixed electron exponent a, the Coulomb energy of the Gaussian product, −2Z√(2a/π)/√(1+y), has derivative Z√(2a/π) with respect to y = a/b at y = 0, the limit of a sharply localised nucleus. -/
theorem coulomb_energy_slope_under_nuclear_smearing (a Z : ℝ) (ha : 0 < a) (hZ : 0 < Z) (hne : √(1 + 0) ≠ 0) :
    deriv (fun y ↦ (-2) * Z * √(2 * a / π) / √(1 + y)) 0 = Z * √(2 * a / π) := by
  have hder : HasDerivAt (fun y ↦ (-2) * Z * √(2 * a / π) / √(1 + y)) _ 0 :=
    (hasDerivAt_const _ ((-2) * Z * √(2 * a / π))).fun_div (((hasDerivAt_id' _).const_add 1).sqrt (by positivity)) (by positivity)
  rw [hder.deriv]
  ring

/-- The kinetic energy of the Gaussian product is the sum of the centre-of-mass term 3(a+b)/(2(m+M)), an entanglement term proportional to (Ma − mb)², and the relative-motion term 3γ/(2μ). -/
theorem gaussian_product_kinetic_energy_decomposition (a b m M : ℝ) (ha : 0 < a) (hb : 0 < b) (hm : 0 < m) (hM : 0 < M) :
    3 * a / (2 * m) + 3 * b / (2 * M) = 3 * (a + b) / (2 * (m + M)) + 3 * (M * a - m * b) ^ 2 / (2 * m * M * (m + M) * (a + b)) + 3 * (a * b / (a + b)) * (m + M) / (2 * m * M) := by
  field_simp
  ring

/-- In units of 4Z²m/(3π), the gap E_G − E_C is 1/(1+x²) − 1/(1+x)², which equals 2x/((1+x²)(1+x)²). -/
theorem energy_gap_between_product_and_relative_gaussian (x : ℝ) (hx : 0 < x) :
    1 / (1 + x ^ 2) - 1 / (1 + x) ^ 2 = 2 * x / ((1 + x ^ 2) * (1 + x) ^ 2) := by
  field_simp
  ring

/-- At the optimal Gaussian exponents, the centre-of-mass kinetic energy 3(a+b)/(2(m+M)), with M = m/x², equals half of E_G − E_C for every mass ratio. -/
theorem centre_of_mass_energy_is_half_the_gap (m Z x : ℝ) (hm : 0 < m) (hZ : 0 < Z) (hx : 0 < x) :
    3 * (8 * Z ^ 2 * m ^ 2 / (9 * π * (1 + x) ^ 3) + 8 * Z ^ 2 * m ^ 2 / (9 * π * x * (1 + x) ^ 3)) / (2 * (m + m / x ^ 2)) = 4 * Z ^ 2 * m / (3 * π) * (1 / (1 + x ^ 2) - 1 / (1 + x) ^ 2) / 2 := by
  field_simp
  ring

/-- With a = ⟨pₑ²⟩, b = ⟨pₙ²⟩ and λ = 1/(1+x), the weighted sum (λ²a + (1−λ)²b)/m* equals a/m + b·x²/m. Since x²/m = 1/M, this is twice the total kinetic energy. -/
theorem weighted_momenta_give_twice_kinetic_energy (a b m x : ℝ) (ha : 0 < a) (hb : 0 < b) (hm : 0 < m) (hx : 0 < x) :
    (a / (1 + x) ^ 2 + b * (1 - 1 / (1 + x)) ^ 2) / (m / (1 + x) ^ 2) = a / m + b * x ^ 2 / m := by
  field_simp
  ring

/-- At b = Z²√(m³M/3), the derivative with respect to b of −Z⁴m³/(2b), the negative of the smearing term in the energy bound for the 1s–Gaussian product, equals 3/(2M), the slope of the nuclear kinetic energy 3b/(2M). -/
theorem upper_bound_stationary_in_nuclear_exponent (m M Z : ℝ) (hm : 0 < m) (hM : 0 < M) (hZ : 0 < Z) :
    deriv (fun b ↦ (-Z ^ 4) * m ^ 3 / (2 * b)) (Z ^ 2 * √(m ^ 3 * M / 3)) = 3 / (2 * M) := by
  have hder : HasDerivAt (fun b ↦ (-Z ^ 4) * m ^ 3 / (2 * b)) _ (Z ^ 2 * √(m ^ 3 * M / 3)) :=
    (hasDerivAt_const _ ((-Z ^ 4) * m ^ 3)).fun_div ((hasDerivAt_id' _).const_mul 2) (by positivity)
  rw [hder.deriv]
  field_simp
  rw [Real.sq_sqrt (by positivity)]
  ring

end MeanFieldEnergyLossInA
